import Mathlib

/-!
# A polarisable dipole in a Gaussian solvent: mean-field and adiabatic energies

A solute has permanent dipole muS and a quantum oscillator (charge zS, mass mS, angular frequency wS, displacement yS), giving polarisability alS = zS²/(mS·wS²). Its dipole couples to a classical solvent's field FS, with adiabatic ground-state energy −muS·FS−alS·FS²/2. Vectors are represented by one component. Without coupling, FS has Gaussian weight exp(−FS²/(2·fS·kT)); fS is also the reaction-field factor. An energy added to the solvent's is written −bS·FS−gS·FS²/2.

In mean-field theory one frozen wave function, with dipole pS, serves all solvent configurations; it is the ground state in a field GS. Its polarisation energy is (pS−muS)²/(2·alS); subtracting fS·pS²/2 gives its free energy. Stability requires alS·fS < 1.

For a point dipole pS centred in a spherical cavity of radius aS in a dielectric of relative permittivity eS, 4πε₀·fS = 2(eS−1)/((2·eS+1)·aS³), with ε₀ the vacuum permittivity.
-/

open Real

namespace APolarisableDipoleInAGaussian

/-- The oscillator's potential energy plus the dipole coupling to the field equals a harmonic potential centred at zS·FS/(mS·wS²), minus muS·FS and minus zS²·FS²/(2·mS·wS²). -/
theorem oscillator_potential_in_field_completed_square (FS yS muS mS wS zS : ℝ) (hmuS : 0 < muS) (hmS : 0 < mS) (hwS : 0 < wS) (hzS : 0 < zS) :
    mS * wS ^ 2 * yS ^ 2 / 2 - (muS + zS * yS) * FS = mS * wS ^ 2 / 2 * (yS - zS * FS / (mS * wS ^ 2)) ^ 2 - muS * FS - zS ^ 2 * FS ^ 2 / (2 * mS * wS ^ 2) := by
  field_simp
  ring

/-- The solvent's quadratic term FS²/(2·fS) plus the added energy −bS·FS − gS·FS²/2 equals a parabola in FS with coefficient (1 − gS·fS)/(2·fS), centred at fS·bS/(1 − gS·fS), minus the constant fS·bS²/(2(1 − gS·fS)). -/
theorem gaussian_field_energy_completed_square (FS bS fS gS : ℝ) (hfS : 0 < fS) (hgS : 0 < gS) (hne : 1 - gS * fS ≠ 0)
    (hne1 : 2 * (1 - gS * fS) ≠ 0) :
    FS ^ 2 / (2 * fS) - bS * FS - gS * FS ^ 2 / 2 = (1 - gS * fS) / (2 * fS) * (FS - fS * bS / (1 - gS * fS)) ^ 2 - fS * bS ^ 2 / (2 * (1 - gS * fS)) := by
  grind

/-- At the auxiliary field G = (pS − muS)/alS, the expression (pS − muS)·G − alS·G²/2 equals the polarisation energy (pS − muS)²/(2·alS). -/
theorem polarisation_energy_from_auxiliary_field (pS alS muS : ℝ) (halS : 0 < alS) (hmuS : 0 < muS) :
    (pS - muS) * ((pS - muS) / alS) - alS * ((pS - muS) / alS) ^ 2 / 2 = (pS - muS) ^ 2 / (2 * alS) := by
  field_simp
  ring

/-- At the dipole pS = muS/(1 − alS·fS), the derivative of the polarisation energy with respect to pS equals the reaction field fS·pS of that dipole. -/
theorem polarisation_energy_slope_equals_reaction_field (fS alS muS : ℝ) (hfS : 0 < fS) (halS : 0 < alS) (hmuS : 0 < muS)
    (hne : 1 - alS * fS ≠ 0) :
    deriv (fun pS ↦ (pS - muS) ^ 2 / (2 * alS)) (muS / (1 - alS * fS)) = fS * muS / (1 - alS * fS) := by
  have hder : HasDerivAt (fun pS ↦ (pS - muS) ^ 2 / (2 * alS)) _ (muS / (1 - alS * fS)) :=
    (((hasDerivAt_id' _).sub_const muS).fun_pow 2).div_const (2 * alS)
  rw [hder.deriv]
  grind

/-- At the self-consistent dipole pS = muS/(1 − alS·fS), the free energy (pS − muS)²/(2·alS) − fS·pS²/2 equals −fS·muS²/(2(1 − alS·fS)). -/
theorem mean_field_free_energy_at_self_consistent_dipole (fS alS muS : ℝ) (hfS : 0 < fS) (halS : 0 < alS) (hmuS : 0 < muS)
    (hne : 1 - alS * fS ≠ 0) (hne1 : 2 * (1 - alS * fS) ≠ 0) :
    (muS / (1 - alS * fS) - muS) ^ 2 / (2 * alS) - fS * (muS / (1 - alS * fS)) ^ 2 / 2 = (-fS) * muS ^ 2 / (2 * (1 - alS * fS)) := by
  field_simp
  ring

/-- In the field FS, the energy of the state frozen with dipole muS + alS·GS exceeds the adiabatic ground-state energy by alS·(FS − GS)²/2. -/
theorem frozen_minus_adiabatic_energy_quadratic_in_field_difference (FS GS alS muS : ℝ) (halS : 0 < alS) (hmuS : 0 < muS) :
    (muS + alS * GS - muS) ^ 2 / (2 * alS) - (muS + alS * GS) * FS + muS * FS + alS * FS ^ 2 / 2 = alS * (FS - GS) ^ 2 / 2 := by
  field_simp
  ring

/-- At the cavity wall, the potential of the point dipole plus that of its uniform reaction field equals 3·pS/((2·eS + 1)·aS²). The common factor cos θ/(4πε₀), with θ the angle from the dipole, is left out of both sides. -/
theorem dipole_plus_reaction_potential_at_cavity_wall (pS eS aS : ℝ) (heS : 0 < eS) (haS : 0 < aS) :
    pS / aS ^ 2 - 2 * (eS - 1) / ((2 * eS + 1) * aS ^ 3) * pS * aS = 3 * pS / ((2 * eS + 1) * aS ^ 2) := by
  field_simp
  ring

end APolarisableDipoleInAGaussian
